import Mathlib

/-!
# Acceptance of a random DRAM word by a double-error-correcting decoder

A DRAM word is protected by a shortened binary double-error-correcting BCH code. Each bit has a locator, a nonzero element of GF(q) with q = 2^m. The syndromes S₁ and S₃ are the sums of the locators of the flipped bits and of the cubes of these locators. A read failure replaces the word by independent fair random bits, and all q² syndrome pairs are taken as equally likely. The decoder accepts a pair if at most two flips at admitted locators explain it.

x1 and x2 are positive real numbers in place of the locators of two flipped bits. g is a positive real number in place of the common factor that a shift of the locator block gives to every locator. u is the number of locators the decoder admits, and q is the number of field elements.
-/

open Real

namespace AcceptanceOfARandomDramWord

/-- With S₁ = x1 + x2 and S₃ = x1³ + x2³ formed in the real numbers, S₁³ + S₃ − x1·x2·S₁ equals 2·S₁·(x1² + x2²). -/
theorem two_flip_syndrome_difference_eq_twice_product (x1 x2 : ℝ) (hx1 : 0 < x1) (hx2 : 0 < x2) :
    (x1 + x2) ^ 3 + x1 ^ 3 + x2 ^ 3 - x1 * x2 * (x1 + x2) = 2 * (x1 + x2) * (x1 ^ 2 + x2 ^ 2) := by
  ring

/-- The ratio S₃/S₁³ of two flips, formed in the real numbers, stays the same when both locators are multiplied by g. -/
theorem syndrome_ratio_invariant_under_common_factor (x1 x2 g : ℝ) (hx1 : 0 < x1) (hx2 : 0 < x2) (hg : 0 < g) :
    ((g * x1) ^ 3 + (g * x2) ^ 3) / (g * x1 + g * x2) ^ 3 = (x1 ^ 3 + x2 ^ 3) / (x1 + x2) ^ 3 := by
  field_simp

/-- The number of patterns of at most two flips among u locators, 1 + u + u(u − 1)/2, equals u²/2 times the bracket 1 + 1/u + 2/u². -/
theorem correctable_pattern_count_factored (u : ℝ) (hu : 0 < u) :
    1 + u + u * (u - 1) / 2 = u ^ 2 / 2 * (1 + 1 / u + 2 / u ^ 2) := by
  field_simp
  ring

/-- For a decoder that admits all q − 1 nonzero locators, the number of patterns of at most two flips divided by the q² syndrome pairs is 1/2 − 1/(2q) + 1/q². -/
theorem acceptance_probability_with_all_nonzero_locators (q : ℝ) (hq : 0 < q) :
    (1 + (q - 1) + (q - 1) * (q - 2) / 2) / q ^ 2 = 1 / 2 - 1 / (2 * q) + 1 / q ^ 2 := by
  field_simp
  ring

end AcceptanceOfARandomDramWord
